import Mathlib

/-!
# Estimating the integrated autocorrelation time: sample mean, variance, bias and window

From N stationary Gaussian samples, the integrated autocorrelation time is estimated as τ̂(W) = Σ_{|t|≤W} Ĉ(t)/(2Ĉ(0)), with window W and sample autocovariance Ĉ (sample mean subtracted, divisor N).

For N = 4, x1, x2, x3, x4 are deviations from the true mean, xb is their average, and d1, d2, d3, d4 are deviations from the sample mean.

For autocorrelation ρ(t) = r^|t|, with r = exp(−1/τ) and decay time τ, Tr = ½ + Σ_{t≥1} ρ(t) is the integrated autocorrelation time, gr = g(0) where g(k) = Σ_m ρ(m)ρ(m+k), and qr = Σ_{t≥2} ρ(t) is the tail omitted at W = 1. Their closed forms and the order-1/N variance and bias of τ̂ are taken as given.

With the scaled window y = (W+½)/τ, the relative truncation bias has magnitude b·exp(−y). Its sum with the Madras–Sokal relative error 2√(yτ/N) is stationary where exp(2y)/y = b²N/τ.
-/

open Real

namespace EstimatingTheIntegratedAutocorrelationTimeSample

/-- For any four samples, twice the sum of the lagged products of deviations from the sample mean at lags 1, 2 and 3 equals minus the sum of their squares. That is, Ĉ(t) summed over all lags from −3 to 3 is zero. -/
theorem full_autocovariance_sum_vanishes_four_samples (x1 x2 x3 x4 xb d1 d2 d3 d4 : ℝ) (exb : xb = (x1 + x2 + x3 + x4) / 4)
    (ed1 : d1 = x1 - xb) (ed2 : d2 = x2 - xb) (ed3 : d3 = x3 - xb) (ed4 : d4 = x4 - xb) :
    2 * (d1 * d2 + d2 * d3 + d3 * d4 + d1 * d3 + d2 * d4 + d1 * d4) = -(d1 ^ 2 + d2 ^ 2 + d3 ^ 2 + d4 ^ 2) := by
  subst ed4 ed3 ed2 ed1 exb
  ring

/-- For four samples, Ĉ(1) equals the lag-1 estimate built with the true mean, minus (1 + 1/4)·xb², plus the boundary term xb·(x1 + x4)/4. -/
theorem sample_mean_correction_at_lag_one_four_samples (x1 x2 x3 x4 xb d1 d2 d3 d4 : ℝ) (exb : xb = (x1 + x2 + x3 + x4) / 4)
    (ed1 : d1 = x1 - xb) (ed2 : d2 = x2 - xb) (ed3 : d3 = x3 - xb) (ed4 : d4 = x4 - xb) :
    (d1 * d2 + d2 * d3 + d3 * d4) / 4 = (x1 * x2 + x2 * x3 + x3 * x4) / 4 - (1 + 1 / 4) * xb ^ 2 + xb * (x1 + x4) / 4 := by
  subst ed4 ed3 ed2 ed1 exb
  ring

/-- For a single exponential, the closed form gr = (1 + r²)/(1 − r²) of the summed squared autocorrelation equals Tr + 1/(4·Tr). -/
theorem squared_autocorrelation_sum_in_terms_of_integrated_time (r Tr gr : ℝ) (hr : 0 < r) (hne : 2 * (1 - r) ≠ 0) (hne1 : 1 - r ^ 2 ≠ 0)
    (hne2 : 4 * Tr ≠ 0) (eTr : Tr = (1 + r) / (2 * (1 - r)))
    (egr : gr = (1 + r ^ 2) / (1 - r ^ 2)) :
    gr = Tr + 1 / (4 * Tr) := by
  subst egr eTr
  grind

/-- For a single exponential, the expression for the coefficient of 1/N in the variance of τ̂(W), taken at W = 1, simplifies to 1 − r². -/
theorem variance_coefficient_at_window_one (r Tr gr qr : ℝ) (hr : 0 < r) (hne : 2 * (1 - r) ≠ 0) (hne1 : 1 - r ^ 2 ≠ 0)
    (hne2 : 1 - r ≠ 0) (hne3 : 16 * Tr ≠ 0) (eTr : Tr = (1 + r) / (2 * (1 - r)))
    (egr : gr = (1 + r ^ 2) / (1 - r ^ 2)) (eqr : qr = r ^ 2 / (1 - r)) :
    6 * Tr ^ 2 - (9 * Tr ^ 3 - Tr - 1 / (16 * Tr)) + 4 * qr * Tr * (3 / 2 + 3 * Tr) - qr ^ 2 * (3 + 2 * Tr + gr) = 1 - r ^ 2 := by
  subst eqr egr eTr
  field_simp
  ring

/-- For a single exponential, the expression for the coefficient of 1/N in the bias of τ̂(W), taken at W = 1 and including the sample-mean term −3·Tr, simplifies to −(1 + 4r). -/
theorem bias_coefficient_at_window_one (r Tr gr : ℝ) (hr : 0 < r) (hne : 2 * (1 - r) ≠ 0) (hne1 : 1 - r ^ 2 ≠ 0)
    (eTr : Tr = (1 + r) / (2 * (1 - r))) (egr : gr = (1 + r ^ 2) / (1 - r ^ 2)) :
    (-3) * Tr + 2 * (1 / 2 + r) * (Tr + gr) - r - (gr + 2 * r * (1 + gr)) = -(1 + 4 * r) := by
  subst egr eTr
  grind

/-- For a scaled window y > 0, the function exp(2y)/y in the stationarity condition for the total error has the derivative (2y − 1)·exp(2y)/y² with respect to y. -/
theorem derivative_of_window_condition_function (y : ℝ) (hy : 0 < y) :
    deriv (fun y ↦ exp (2 * y) / y) y = (2 * y - 1) * exp (2 * y) / y ^ 2 := by
  have hder : HasDerivAt (fun y ↦ exp (2 * y) / y) _ y :=
    ((hasDerivAt_id' _).const_mul 2).exp.fun_div (hasDerivAt_id' _) (by positivity)
  rw [hder.deriv]
  ring

end EstimatingTheIntegratedAutocorrelationTimeSample
